import Mathlib

/-!
# Polishing of topography in a multilevel stack

Redistribution levels are built over a flat logic stack, and each level is polished after its film is deposited. The removal rate is Kp·u·p, with Preston coefficient Kp, relative speed u of pad and wafer, and local pressure p. The pad acts as a bed of independent linear springs of stiffness kap (pressure per unit height), touches the whole field and exerts the fixed mean pressure p0. Topography is the surface height minus its field average; g is its value at a high site when a polish starts, and t is the polishing time. The fraction of the topography that remains after the polish of one level is a, the same for all levels. Level patterns are aligned if a site receives the same contribution at every level, and independent if the contributions are statistically independent over the field, with the same variance per level in both cases.
-/

open Real

namespace PolishingOfTopographyInAMultilevel

/-- The topography g·exp(−Kp·u·kap·t) at a high site changes in time at a rate equal to −Kp·u·kap times its current value. -/
theorem topography_decay_rate_proportional_to_height (Kp u kap t g : ℝ) (hKp : 0 < Kp) (hu : 0 < u) (hkap : 0 < kap) (ht : 0 < t) (hg : 0 < g) :
    deriv (fun t ↦ g * exp ((-Kp) * u * kap * t)) t = (-Kp) * u * kap * g * exp ((-Kp) * u * kap * t) := by
  have hder : HasDerivAt (fun t ↦ g * exp ((-Kp) * u * kap * t)) _ t :=
    ((hasDerivAt_id' _).const_mul ((-Kp) * u * kap)).exp.const_mul g
  rw [hder.deriv]
  ring

/-- The factor exp(−Kp·u·kap·t) equals the exponential of minus the mean thickness removed, Kp·u·p0·t, divided by the length p0/kap, the height difference that changes the pressure by p0. -/
theorem transmitted_fraction_eq_exp_neg_removal_over_length (Kp u kap p0 t : ℝ) (hKp : 0 < Kp) (hu : 0 < u) (hkap : 0 < kap) (hp0 : 0 < p0)
    (ht : 0 < t) :
    exp ((-Kp) * u * kap * t) = exp ((-(Kp * u * p0 * t)) / (p0 / kap)) := by
  field_simp

/-- For five levels, the squared ratio of the aligned to the independent rms height is (1 − a⁵)(1 + a) over (1 + a⁵)(1 − a). Its numerator minus its denominator equals 2(a − a⁵). -/
theorem aligned_vs_independent_difference_five_levels (a : ℝ) (ha : 0 < a) :
    (1 - a ^ 5) * (1 + a) - (1 + a ^ 5) * (1 - a) = 2 * (a - a ^ 5) := by
  ring

end PolishingOfTopographyInAMultilevel
